import Mathlib

/-!
# Relativistic electron speed and derivatives along its path

A free electron travels towards +z. In the non-recoil limit its energy is kept to first order about its mean momentum, so the slowly varying part of its wave function changes through the operator ∂/∂t + vv ∂/∂z, where vv is the constant electron speed. Here M is the electron mass, cc the speed of light in vacuum and p the magnitude of the momentum. The position along the path is z and the time is t, so t − z/vv is the time at which the trajectory crosses z = 0. The function z³ cos(t − z/vv) is a sample on which the operator acts, with the angular frequency in the cosine set to one; it is not the electron's wave function. All these quantities are taken to be positive.
-/

open Real

namespace RelativisticElectronSpeedAndDerivativesAlong

/-- The derivative of the relativistic energy √(M²cc⁴ + p²cc²) with respect to the momentum p is p cc² divided by that energy. -/
theorem deriv_relativistic_energy_wrt_momentum (cc p M : ℝ) (hcc : 0 < cc) (hp : 0 < p) (hM : 0 < M) :
    deriv (fun p ↦ √(M ^ 2 * cc ^ 4 + p ^ 2 * cc ^ 2)) p = p * cc ^ 2 / √(M ^ 2 * cc ^ 4 + p ^ 2 * cc ^ 2) := by
  have hder : HasDerivAt (fun p ↦ √(M ^ 2 * cc ^ 4 + p ^ 2 * cc ^ 2)) _ p :=
    ((((hasDerivAt_id' _).fun_pow 2).mul_const (cc ^ 2)).const_add (M ^ 2 * cc ^ 4)).sqrt (by positivity)
  rw [hder.deriv]
  ring

/-- For the sample function z³ cos(t − z/vv), the time derivative plus vv times the position derivative equals 3 vv z² cos(t − z/vv). -/
theorem transport_operator_on_cubic_times_travelling_cosine (z t vv : ℝ) (hz : 0 < z) (ht : 0 < t) (hvv : 0 < vv) :
    deriv (fun t ↦ z ^ 3 * cos (t - z / vv)) t + vv * deriv (fun z ↦ z ^ 3 * cos (t - z / vv)) z = 3 * vv * z ^ 2 * cos (t - z / vv) := by
  have hder1 : HasDerivAt (fun t ↦ z ^ 3 * cos (t - z / vv)) _ t :=
    ((hasDerivAt_id' _).sub_const (z / vv)).cos.const_mul (z ^ 3)
  have hder2 : HasDerivAt (fun z ↦ z ^ 3 * cos (t - z / vv)) _ z :=
    ((hasDerivAt_id' _).fun_pow 3).fun_mul (((hasDerivAt_id' _).div_const vv).const_sub t).cos
  rw [hder1.deriv, hder2.deriv]
  field_simp
  ring

end RelativisticElectronSpeedAndDerivativesAlong
